import Mathlib

/-!
# Band-gap narrowing by a screening electron–hole plasma

An electron–hole plasma in a two-band semiconductor screens the Coulomb interaction as a static linear medium. De and Dh are the derivatives of electron and hole density with respect to the chemical potential of each species, measured from its band edge; dd is their sum. At one wave vector of magnitude q, mq is the plasma's electron density change minus its hole density change, and rho is the density amplitude of the crystal's electrons. The bare interaction is vq or vb, equal to amp/q², with amp the squared elementary charge over the unexcited crystal's permittivity; vs is the screened interaction. fe and fh are electron and hole occupations. f1, f2, f3 are occupations of three states of equal spin in one band, and w is the screened interaction over crystal volume, equal for all pairs. Other energies omit the factor 1/volume.
-/

open Real

namespace BandGapNarrowingByAScreening

/-- When electrons and holes share the net density change mq in proportion to De and Dh, their compression energies add up to mq²/(2(De + Dh)). -/
theorem compression_energy_of_shared_density_change (mq De Dh : ℝ) (hmq : 0 < mq) (hDe : 0 < De) (hDh : 0 < Dh) :
    (De * mq / (De + Dh)) ^ 2 / (2 * De) + (Dh * mq / (De + Dh)) ^ 2 / (2 * Dh) = mq ^ 2 / (2 * (De + Dh)) := by
  field_simp

/-- For the induced density change −dd·vq·rho/(1 + dd·vq), the Coulomb and compression energies of the medium add up to half the difference between screened and bare interaction, times rho². -/
theorem induced_energy_eq_half_interaction_change (vq rho dd : ℝ) (hvq : 0 < vq) (hrho : 0 < rho) (hdd : 0 < dd) :
    vq * rho * ((-dd) * vq * rho / (1 + dd * vq)) + vq * ((-dd) * vq * rho / (1 + dd * vq)) ^ 2 / 2 + ((-dd) * vq * rho / (1 + dd * vq)) ^ 2 / (2 * dd) = (vq / (1 + dd * vq) - vq) * rho ^ 2 / 2 := by
  field_simp
  ring

/-- Dividing the bare interaction amp/q² by 1 + dd·amp/q² gives the Yukawa form amp/(q² + κ²), with κ² = amp·dd. -/
theorem screened_interaction_eq_yukawa_form (q dd amp : ℝ) (hq : 0 < q) (hdd : 0 < dd) (hamp : 0 < amp) :
    amp / q ^ 2 / (1 + dd * amp / q ^ 2) = amp / (q ^ 2 + amp * dd) := by
  field_simp

/-- For three states with equal pair coupling w, the derivative of the exchange energy with respect to the occupation f1 is −w times the sum of the other two occupations. -/
theorem deriv_exchange_energy_three_states (f1 f2 f3 w : ℝ) (hf1 : 0 < f1) (hf2 : 0 < f2) (hf3 : 0 < f3) (hw : 0 < w) :
    deriv (fun f1 ↦ (-w) / 2 * (f1 * (f2 + f3) + f2 * (f1 + f3) + f3 * (f1 + f2))) f1 = (-w) * (f2 + f3) := by
  have hder : HasDerivAt (fun f1 ↦ (-w) / 2 * (f1 * (f2 + f3) + f2 * (f1 + f3) + f3 * (f1 + f2))) _ f1 :=
    ((((hasDerivAt_id' _).mul_const (f2 + f3)).fun_add (((hasDerivAt_id' _).add_const f3).const_mul f2)).fun_add (((hasDerivAt_id' _).add_const f2).const_mul f3)).const_mul ((-w) / 2)
  rw [hder.deriv]
  ring

/-- At one wave vector, the conduction-edge shift minus the valence-edge shift equals the Coulomb-hole term vs − vb plus the screened-exchange term −vs·(fe + fh). -/
theorem gap_change_eq_coulomb_hole_plus_screened_exchange (vs vb fe fh : ℝ) (hvs : 0 < vs) (hvb : 0 < vb) (hfe : 0 < fe) (hfh : 0 < fh) :
    (vs - vb) / 2 - vs * fe - ((-vs) * (1 - fh) + (vs - vb) / 2 + vb) = vs - vb - vs * (fe + fh) := by
  ring

end BandGapNarrowingByAScreening
